import Mathlib

/-!
# Perpendicular strain and mismatch of coherent epitaxial layers

A uniformly strained crystalline layer grows coherently on a thick, relaxed substrate of the same structure and orientation. It obeys linear Hooke's law, and its upper surface is free of traction. The layer is either cubic, on (001) or (111), or wurtzite, on the basal plane.

C11, C12 and C44 are the elastic constants of the cubic layer in Voigt notation. aL and aS are the relaxed lattice parameters of layer and substrate, cubic or, for wurtzite, basal; cL and cS are the relaxed axial parameters of wurtzite. The in-plane strain, measured from the relaxed layer, is (aS − aL)/aL. The strain along the surface normal is −D times the in-plane strain. For a cubic layer, D is 2·C12/C11 on (001) and 2(C11 + 2·C12 − 2·C44)/(C11 + 2·C12 + 4·C44) on (111).
-/

open Real

namespace PerpendicularStrainAndMismatchOfCoherent

/-- For a cubic layer, the coefficient D on (001) minus that on (111) equals 2(C11 + 2·C12)(2·C44 − C11 + C12) / (C11(C11 + 2·C12 + 4·C44)). -/
theorem strain_ratio_001_sub_111_factorized (C11 C12 C44 : ℝ) (hC11 : 0 < C11) (hC12 : 0 < C12) (hC44 : 0 < C44) :
    2 * C12 / C11 - 2 * (C11 + 2 * C12 - 2 * C44) / (C11 + 2 * C12 + 4 * C44) = 2 * (C11 + 2 * C12) * (2 * C44 - C11 + C12) / (C11 * (C11 + 2 * C12 + 4 * C44)) := by
  field_simp
  ring

/-- For a wurtzite layer on the basal plane with perpendicular strain −D times the in-plane strain, the axial mismatch of the strained layer relative to the substrate is the relaxed axial mismatch plus a second term. That term is D times the relaxed basal mismatch, multiplied by cL/cS and divided by aL/aS. -/
theorem wurtzite_perpendicular_mismatch_from_axial_and_basal (aL aS cL cS D : ℝ) (haL : 0 < aL) (haS : 0 < aS) (hcL : 0 < cL) (hcS : 0 < cS)
    (hD : 0 < D) :
    (cL * (1 - D * (aS - aL) / aL) - cS) / cS = (cL - cS) / cS + D * ((aL - aS) / aS) * (cL / cS) / (aL / aS) := by
  field_simp
  ring

end PerpendicularStrainAndMismatchOfCoherent
